import Mathlib

/-!
# Polarisation and reversal barrier of a substrate-clamped ScAlN film

A uniform, single-domain ScAlN film is clamped equibiaxially by a substrate normal to its c axis, with a free top surface, no shear stress and no macroscopic field. Its polarisation along c is pv, and its stress-free energy density is av·pv² + bv·pv⁴, with bv > 0. The misfit strain relative to the stress-free nonpolar phase is mv (tension positive), and qv is the electrostrictive coefficient Q₃₁. The symbols c11 and c12 are the compliances s₁₁ and s₁₂ at fixed polarisation, and kv = 1/(c11 + c12) > 0. Both in-plane stresses equal tsol, and Fcl is the free energy density at fixed strain.

Write α′ = av − 2·qv·mv·kv and β′ = bv + qv²·kv, and set psq = −α′/(2β′). For α′ < 0 the energy is a double well, psq is the squared spontaneous polarisation, and U = α′²/(4β′) is the barrier for uniform reversal.
-/

open Real

namespace PolarisationAndReversalBarrierOfA

/-- For positive c11, c12 and pv, inserting the in-plane stress tsol = (mv − qv·pv²)/S, with S = c11 + c12, into the free energy at fixed strain gives mv²/S + (av − 2·qv·mv/S)·pv² + (bv + qv²/S)·pv⁴. -/
theorem clamped_free_energy_is_quartic_in_polarisation (av qv mv bv c11 c12 pv tsol Fcl : ℝ) (hbv : 0 < bv) (hc11 : 0 < c11) (hc12 : 0 < c12)
    (hpv : 0 < pv) (etsol : tsol = (mv - qv * pv ^ 2) / (c11 + c12))
    (eFcl : Fcl = av * pv ^ 2 + bv * pv ^ 4 - c11 * (tsol ^ 2 + tsol ^ 2) / 2 - c12 * tsol * tsol - qv * (tsol + tsol) * pv ^ 2 + (tsol + tsol) * mv) :
    Fcl = mv ^ 2 / (c11 + c12) + (av - 2 * qv * mv / (c11 + c12)) * pv ^ 2 + (bv + qv ^ 2 / (c11 + c12)) * pv ^ 4 := by
  subst eFcl etsol
  field_simp
  ring

/-- For qv ≠ 0, psq is the weighted mean of the stress-free value −av/(2·bv) and the value mv/qv at which the in-plane stress vanishes, with weights bv and kv·qv² respectively. -/
theorem squared_polarisation_is_weighted_mean (av qv mv bv kv psq : ℝ) (hbv : 0 < bv) (hkv : 0 < kv) (hne : 2 * (bv + qv ^ 2 * kv) ≠ 0)
    (hne1 : bv + kv * qv ^ 2 ≠ 0) (hne2 : qv ≠ 0)
    (epsq : psq = ((-av) + 2 * qv * mv * kv) / (2 * (bv + qv ^ 2 * kv))) :
    psq = (bv * ((-av) / (2 * bv)) + kv * qv ^ 2 * (mv / qv)) / (bv + kv * qv ^ 2) := by
  subst epsq
  field_simp

/-- The derivative of the barrier expression U with respect to the biaxial stiffness kv equals mv² − (mv − qv·psq)², the squared elastic strain at zero polarisation minus that at squared polarisation psq. -/
theorem barrier_stiffness_derivative_in_terms_of_strains (av qv mv bv kv psq : ℝ) (hbv : 0 < bv) (hkv : 0 < kv) (hne : 2 * (bv + qv ^ 2 * kv) ≠ 0)
    (hne1 : 4 * (bv + qv ^ 2 * kv) ≠ 0)
    (epsq : psq = ((-av) + 2 * qv * mv * kv) / (2 * (bv + qv ^ 2 * kv))) :
    deriv (fun kv ↦ (av - 2 * qv * mv * kv) ^ 2 / (4 * (bv + qv ^ 2 * kv))) kv = mv ^ 2 - (mv - qv * psq) ^ 2 := by
  subst epsq
  have hder : HasDerivAt (fun kv ↦ (av - 2 * qv * mv * kv) ^ 2 / (4 * (bv + qv ^ 2 * kv))) _ kv :=
    ((((hasDerivAt_id' _).const_mul (2 * qv * mv)).const_sub av).fun_pow 2).fun_div ((((hasDerivAt_id' _).const_mul (qv ^ 2)).const_add bv).const_mul 4) hne1
  rw [hder.deriv]
  field_simp
  ring

/-- For qv ≠ 0, the derivative of the barrier expression U with respect to the biaxial stiffness kv equals qv²·psq·(2·mv/qv − psq). -/
theorem barrier_stiffness_derivative_factorised (av qv mv bv kv psq : ℝ) (hbv : 0 < bv) (hkv : 0 < kv) (hne : 2 * (bv + qv ^ 2 * kv) ≠ 0)
    (hne1 : 4 * (bv + qv ^ 2 * kv) ≠ 0) (hne2 : qv ≠ 0)
    (epsq : psq = ((-av) + 2 * qv * mv * kv) / (2 * (bv + qv ^ 2 * kv))) :
    deriv (fun kv ↦ (av - 2 * qv * mv * kv) ^ 2 / (4 * (bv + qv ^ 2 * kv))) kv = qv ^ 2 * psq * (2 * mv / qv - psq) := by
  subst epsq
  have hder : HasDerivAt (fun kv ↦ (av - 2 * qv * mv * kv) ^ 2 / (4 * (bv + qv ^ 2 * kv))) _ kv :=
    ((((hasDerivAt_id' _).const_mul (2 * qv * mv)).const_sub av).fun_pow 2).fun_div ((((hasDerivAt_id' _).const_mul (qv ^ 2)).const_add bv).const_mul 4) hne1
  rw [hder.deriv]
  field_simp
  ring

end PolarisationAndReversalBarrierOfA
